import Mathlib

/-!
# Laplace-domain boundary conditions of an RC bit line

A uniform bit line with total resistance R and capacitance C is precharged and left floating. From t = 0 a memory cell sinks a current I. The voltage drop V, in units of IR, obeys a diffusion equation in the time t/(RC), and is Laplace transformed in that time, with variable s = k², k > 0. The position x is a fraction of the line length, with the sense amplifier at x = 1.

In the first case the cell is at x = b, the end x = 0 is open, and the amplifier adds a capacitance kap·C; fh is the transformed drop at x = 1. In the second case the cell is at x = 0 and draws I − GV(0,t), where G is its output conductance; gam = GR, and the sensed end is open.
-/

open Real

namespace LaplaceDomainBoundaryConditionsOfAn

/-- For positive k, b and kap, let fh = cosh(kb)/[k³(sinh k + kap·k·cosh k)]. The transformed drop between cell and amplifier, fh·[cosh(k(1 − x)) + kap·k·sinh(k(1 − x))], has x-derivative −kap·k²·fh at x = 1, which is the boundary condition of the capacitive load. -/
theorem sensed_side_profile_satisfies_capacitive_load_condition (k b kap fh : ℝ) (hk : 0 < k) (hb : 0 < b) (hkap : 0 < kap)
    (efh : fh = cosh (k * b) / (k ^ 3 * (sinh k + kap * k * cosh k))) :
    deriv (fun x ↦ cosh (k * b) / (k ^ 3 * (sinh k + kap * k * cosh k)) * (cosh (k * (1 - x)) + kap * k * sinh (k * (1 - x)))) 1 = (-kap) * k ^ 2 * fh := by
  subst efh
  have hder : HasDerivAt (fun x ↦ cosh (k * b) / (k ^ 3 * (sinh k + kap * k * cosh k)) * (cosh (k * (1 - x)) + kap * k * sinh (k * (1 - x)))) _ 1 :=
    ((((hasDerivAt_id' _).const_sub 1).const_mul k).cosh.fun_add ((((hasDerivAt_id' _).const_sub 1).const_mul k).sinh.const_mul (kap * k))).const_mul (cosh (k * b) / (k ^ 3 * (sinh k + kap * k * cosh k)))
  rw [hder.deriv]
  simp
  ring

/-- For positive k and gam, the transformed drop ũ(x) = cosh(k(1 − x))/[k²(k·sinh k + gam·cosh k)] satisfies −dũ/dx = 1/k² − gam·ũ at x = 0, which is the boundary condition of a cell with finite output conductance. -/
theorem profile_satisfies_cell_output_conductance_condition (k gam : ℝ) (hk : 0 < k) (hgam : 0 < gam) :
    -deriv (fun x ↦ cosh (k * (1 - x)) / (k ^ 2 * (k * sinh k + gam * cosh k))) 0 = 1 / k ^ 2 - gam * (cosh (k * (1 - 0)) / (k ^ 2 * (k * sinh k + gam * cosh k))) := by
  have hder : HasDerivAt (fun x ↦ cosh (k * (1 - x)) / (k ^ 2 * (k * sinh k + gam * cosh k))) _ 0 :=
    (((hasDerivAt_id' _).const_sub 1).const_mul k).cosh.div_const (k ^ 2 * (k * sinh k + gam * cosh k))
  rw [hder.deriv]
  field_simp
  ring

end LaplaceDomainBoundaryConditionsOfAn
